import Mathlib

/-!
# Band nonparabolicity and grain-boundary mobility in a degenerate film

Electrons in a degenerate film cross planar grain boundaries classically: those that can reach the barrier top are transmitted, all others are reflected. The band obeys ε(1 + aε) = ħ²k²/(2m*), with ε the energy above the local band edge, m* the band-edge mass and a the nonparabolicity coefficient. In linear response and for kT → 0, with the barrier top below the Fermi energy, the mobility is proportional to S, the value of ε(1 + aε) at ε = Fermi energy − b. Here b is the height of the barrier top above the band edge inside a grain. In the first theorem w is the Fermi energy of the nonparabolic band, counted from the same edge. In the second, w is the Fermi energy of the parabolic band (a = 0) with the same electron density and m*.
-/

open Real

namespace BandNonparabolicityAndGrainBoundaryMobility

/-- The mobility factor S = (w − b)(1 + a(w − b)) equals its parabolic value at the same electron density, w(1 + aw) − b, minus the correction ab(2w − b). -/
theorem mobility_factor_eq_parabolic_value_sub_correction (a b w : ℝ) (ha : 0 < a) (hb : 0 < b) (hw : 0 < w) :
    (w - b) * (1 + a * (w - b)) = w * (1 + a * w) - b - a * b * (2 * w - b) := by
  ring

/-- Per unit of a, the first-order changes of S are (w − b)² from the additional open transverse states and −w² from the lower Fermi energy at fixed density. Their sum is −b(2w − b). -/
theorem sum_of_competing_first_order_changes (b w : ℝ) (hb : 0 < b) (hw : 0 < w) :
    (w - b) ^ 2 - w ^ 2 = (-b) * (2 * w - b) := by
  ring

end BandNonparabolicityAndGrainBoundaryMobility
